import Mathlib

/-!
# Electron injection into a doped layer: steps toward the current–voltage characteristic

Electrons drift steadily through the n layer of an n⁺ n n⁺ structure, with constant mobility and no diffusion, holes or traps. Here x is the distance from the cathode, Js the current density magnitude, es the permittivity, ms the mobility, qs the elementary charge and Ns the fully ionised donor density. With electron density n and field magnitude E, the premises are Js = qs·ms·n·E, Poisson's equation es·dE/dx = qs·(n − Ns), and E = 0 at the cathode.

Omitting the donors gives es·dE/dx = Js/(ms·E), which leads to the Mott–Gurney law, valid for this layer only at high voltage. Keeping them, set w = Ns/n, so that E = Js·w/(qs·Ns·ms). With u the value of w at the anode, the layer's length is es·Js/(qs²·Ns²·ms)·f(u), where f(u) = −u − ln(1 − u).
-/

open Real

namespace ElectronInjectionIntoADopedLayer

/-- For x > 0, the field E = √(2·Js·x/(es·ms)) satisfies es·dE/dx = Js/(ms·E), Poisson's equation for drifting electrons with the donor charge omitted. -/
theorem sqrt_field_solves_donor_free_poisson_equation (x Js es ms : ℝ) (hx : 0 < x) (hJs : 0 < Js) (hes : 0 < es) (hms : 0 < ms) :
    es * deriv (fun x ↦ √(2 * Js * x / (es * ms))) x = Js / (ms * √(2 * Js * x / (es * ms))) := by
  have hder : HasDerivAt (fun x ↦ √(2 * Js * x / (es * ms))) _ x :=
    (((hasDerivAt_id' _).const_mul (2 * Js)).div_const (es * ms)).sqrt (by positivity)
  rw [hder.deriv]
  field_simp

/-- For E = Js·w/(qs·Ns·ms) with w > 0 and w ≠ 1, the quotient es·(dE/dw)/(qs·(Ns/w − Ns)), which is dx/dw by Poisson's equation with donors, equals es·Js/(qs²·Ns²·ms) · w/(1 − w). -/
theorem poisson_equation_with_donors_separates_in_density_ratio (Js es ms qs Ns w : ℝ) (hJs : 0 < Js) (hes : 0 < es) (hms : 0 < ms) (hqs : 0 < qs)
    (hNs : 0 < Ns) (hw : 0 < w) (hne : qs * (Ns / w - Ns) ≠ 0) (hne1 : 1 - w ≠ 0) :
    es * deriv (fun w ↦ Js * w / (qs * Ns * ms)) w / (qs * (Ns / w - Ns)) = es * Js / (qs ^ 2 * Ns ^ 2 * ms) * w / (1 - w) := by
  have hder : HasDerivAt (fun w ↦ Js * w / (qs * Ns * ms)) _ w :=
    ((hasDerivAt_id' _).const_mul Js).div_const (qs * Ns * ms)
  rw [hder.deriv]
  field_simp

/-- The dimensionless layer length f(u) = −u − ln(1 − u) has derivative df/du = u/(1 − u) in the physical range 0 < u < 1. -/
theorem derivative_of_dimensionless_layer_length (u : ℝ) (hu : 0 < u) (hne : 1 - u ≠ 0) :
    deriv (fun u ↦ (-u) - log (1 - u)) u = u / (1 - u) := by
  have hder : HasDerivAt (fun u ↦ (-u) - log (1 - u)) _ u :=
    (hasDerivAt_id' _).fun_neg.fun_sub (((hasDerivAt_id' _).const_sub 1).log hne)
  rw [hder.deriv]
  field_simp
  ring

end ElectronInjectionIntoADopedLayer
